import Mathlib

/-!
# Maréchal's bound in terms of wavefront error, and the path change from a shifted mirror

Height errors on the mirrors of a projection system change the optical path of light of one wavelength travelling in vacuum, and lower the Strehl ratio (peak intensity relative to the ideal). Maréchal's inequality, assumed here, bounds this ratio below by (1 − s²/2)² for s² ≤ 2, where s is the rms phase error. In the first theorem, x is the rms wavefront error and a is the wavelength, so s = 2πx/a.

Each mirror patch acts as a plane mirror shifted parallel to itself. In the second theorem, d is this shift along the normal, positive toward the vacuum. A reflected ray joins two points, each at height a above the unshifted mirror, with b half their separation. Its length is 2√((a − d)² + b²), and a/√(a² + b²) is cos θ, where θ is the angle of incidence from the normal at d = 0.
-/

open Real

namespace MarChalSBoundInTerms

/-- With rms phase error s = 2πx/a, for rms wavefront error x and wavelength a, the expression (1 − s²/2)² in Maréchal's bound equals (1 − 2π²x²/a²)². -/
theorem marechal_bound_in_terms_of_wavefront_error (x a : ℝ) (hx : 0 < x) (ha : 0 < a) :
    (1 - (2 * π * x / a) ^ 2 / 2) ^ 2 = (1 - 2 * π ^ 2 * x ^ 2 / a ^ 2) ^ 2 := by
  ring

/-- The derivative of the reflected path length 2√((a − d)² + b²) with respect to the mirror shift d, at d = 0, is −2a/√(a² + b²), that is, −2 cos θ. -/
theorem reflected_path_derivative_eq_neg_two_cos_incidence (a b : ℝ) (ha : 0 < a) (hb : 0 < b) :
    deriv (fun d ↦ 2 * √((a - d) ^ 2 + b ^ 2)) 0 = (-2) * a / √(a ^ 2 + b ^ 2) := by
  have hder : HasDerivAt (fun d ↦ 2 * √((a - d) ^ 2 + b ^ 2)) _ 0 :=
    (((((hasDerivAt_id' _).const_sub a).fun_pow 2).add_const (b ^ 2)).sqrt (by positivity)).const_mul 2
  rw [hder.deriv]
  ring

end MarChalSBoundInTerms
